import Mathlib

/-!
# Oxygen diffusion through the damaged layer of a porous SiCOH film

In a CF₄–O₂ plasma, oxygen atoms diffuse into a porous SiCOH film and remove its carbon groups at a sharp front. The depth z is measured from the receding surface, and the front lies at z = X, so X is the thickness of the damaged layer. Dd is the diffusivity of O in this layer, kk the first-order recombination coefficient, nn the O density just inside the surface, and Ls the length √(Dd/kk). Diffusion is one-dimensional, with uniform Dd and kk. The density profile is quasi-steady, the term from the motion of the surface is neglected, and every O atom that reaches the front is consumed at once. The O density at depth z is then taken as nn · sinh((X − z)/√(Dd/kk)) / sinh(X/√(Dd/kk)).
-/

open Real

namespace OxygenDiffusionThroughTheDamagedLayer

/-- At depth zero, the O density profile takes the value nn. -/
theorem oxygen_density_at_surface (X Dd kk nn : ℝ) (hX : 0 < X) (hDd : 0 < Dd) (hkk : 0 < kk) (hnn : 0 < nn) :
    nn * sinh ((X - 0) / √(Dd / kk)) / sinh (X / √(Dd / kk)) = nn := by
  field_simp
  ring

/-- The diffusive flux of O atoms into the front, which is −Dd times the derivative of the density profile with respect to depth at z = X, equals Dd · nn / (Ls · sinh(X/Ls)). -/
theorem oxygen_flux_into_front (X Dd kk nn Ls : ℝ) (hX : 0 < X) (hDd : 0 < Dd) (hkk : 0 < kk) (hnn : 0 < nn)
    (eLs : Ls = √(Dd / kk)) :
    (-Dd) * deriv (fun z ↦ nn * sinh ((X - z) / √(Dd / kk)) / sinh (X / √(Dd / kk))) X = Dd * nn / (Ls * sinh (X / Ls)) := by
  subst eLs
  have hder : HasDerivAt (fun z ↦ nn * sinh ((X - z) / √(Dd / kk)) / sinh (X / √(Dd / kk))) _ X :=
    ((((hasDerivAt_id' _).const_sub X).div_const (√(Dd / kk))).sinh.const_mul nn).div_const (sinh (X / √(Dd / kk)))
  rw [hder.deriv]
  simp
  ring

end OxygenDiffusionThroughTheDamagedLayer
